import Mathlib

/-!
# Error factors of damped SCF iteration for one mode and at optimal damping

A self-consistent-field iteration adds a times the residual (output minus input density) to the density, with constant damping a > 0. Linearised about the fixed point, each step multiplies an error mode with dielectric eigenvalue λ ≥ 1 by r = 1−x, where x = aλ. The mode's Harris–Foulkes energy error, kept to second order, is multiplied by r². For |r| < 1, the energy factor G = r²/(1−r²) is the remaining energy error divided by the last energy change. The density factor D = |r/(1−r)| is the remaining density error divided by the last step, in norm. The symbol k is the eigenvalue ratio λmax/λmin ≥ 1. At the optimal damping a = 2/(λmin+λmax), the lowest mode has r = r* and the highest has r = −r*, where r* = (k−1)/(k+1).
-/

open Real

namespace ErrorFactorsOfDampedScfIteration

/-- For a mode with r = 1 − x, where x > 0 and x ≠ 2, the energy factor r²/(1 − r²) equals 1/[x(2 − x)] − 1. -/
theorem energy_factor_closed_form (x : ℝ) (hx : 0 < x) (hne : 1 - (1 - x) ^ 2 ≠ 0) (hne1 : x * (2 - x) ≠ 0) :
    (1 - x) ^ 2 / (1 - (1 - x) ^ 2) = 1 / (x * (2 - x)) - 1 := by
  grind

/-- For a mode with r = 1 − x, where x > 0 and x ≠ 2, the energy factor r²/(1 − r²) has the partial fractions 1/(2x) + 1/[2(2 − x)] − 1. -/
theorem energy_factor_partial_fractions (x : ℝ) (hx : 0 < x) (hne : 1 - (1 - x) ^ 2 ≠ 0) (hne1 : 2 * (2 - x) ≠ 0) :
    (1 - x) ^ 2 / (1 - (1 - x) ^ 2) = 1 / (2 * x) + 1 / (2 * (2 - x)) - 1 := by
  grind

/-- With r* = (k − 1)/(k + 1), the ratio r*/(1 − r*) equals (k − 1)/2. For k ≥ 1 this is the density factor of the lowest mode at optimal damping. -/
theorem lowest_mode_density_factor_at_optimal_damping (k : ℝ) (hk : 0 < k) (hne : 1 - (k - 1) / (k + 1) ≠ 0) :
    (k - 1) / (k + 1) / (1 - (k - 1) / (k + 1)) = (k - 1) / 2 := by
  field_simp
  ring

/-- With r* = (k − 1)/(k + 1), the ratio r*/(1 + r*) equals (k − 1)/(2k). For k ≥ 1 this is the density factor of the highest mode at optimal damping. -/
theorem highest_mode_density_factor_at_optimal_damping (k : ℝ) (hk : 0 < k) (hne : 1 + (k - 1) / (k + 1) ≠ 0) :
    (k - 1) / (k + 1) / (1 + (k - 1) / (k + 1)) = (k - 1) / (2 * k) := by
  grind

/-- At r = (k − 1)/(k + 1), the value for the lowest mode at optimal damping, the energy factor r²/(1 − r²) equals (k − 1)²/(4k). -/
theorem energy_factor_at_optimal_damping (k : ℝ) (hk : 0 < k) (hne : 1 - ((k - 1) / (k + 1)) ^ 2 ≠ 0) :
    ((k - 1) / (k + 1)) ^ 2 / (1 - ((k - 1) / (k + 1)) ^ 2) = (k - 1) ^ 2 / (4 * k) := by
  grind

/-- The energy factor (k − 1)²/(4k) of the lowest and highest modes at optimal damping equals k/4 − 1/2 + 1/(4k). -/
theorem energy_factor_at_optimal_damping_expanded (k : ℝ) (hk : 0 < k) :
    (k - 1) ^ 2 / (4 * k) = k / 4 - 1 / 2 + 1 / (4 * k) := by
  field_simp
  ring

end ErrorFactorsOfDampedScfIteration
